import Mathlib

/-!
# Growth exponent of fractal aggregates in free-molecular coagulation

Aggregates of identical spherical units coagulate in a dilute, uniform population in the free-molecular regime at constant temperature. Every collision joins two partners and conserves solid volume, and the size distribution is assumed self-similar. The symbol Ds is the fractal dimension, constant and common to all aggregates: the collision radius scales as the solid volume to the power 1/Ds. The model is used for 2 ≤ Ds ≤ 3.

The collision kernel is homogeneous in the two volumes with degree h = 2/Ds − 1/2, where 2/Ds comes from the cross-section and −1/2 from the mean relative speed. The Smoluchowski equation then makes the mean solid volume grow at late times t as t^z, with growth exponent z = 1/(1 − h). The theorems take this expression as given, simplify it and differentiate it with respect to Ds.
-/

open Real

namespace GrowthExponentOfFractalAggregatesIn

/-- With the kernel degree h = 2/Ds − 1/2, the growth exponent 1/(1 − h) equals 2Ds/(3Ds − 4), for positive Ds and nonzero denominators. -/
theorem growth_exponent_from_kernel_degree (Ds : ℝ) (hDs : 0 < Ds) (hne : 1 - (2 / Ds - 1 / 2) ≠ 0) (hne1 : 3 * Ds - 4 ≠ 0) :
    1 / (1 - (2 / Ds - 1 / 2)) = 2 * Ds / (3 * Ds - 4) := by
  field_simp
  ring

/-- The two forms 1/(3/2 − 2/Ds) and 2Ds/(3Ds − 4) of the growth exponent are equal, for positive Ds and nonzero denominators. -/
theorem growth_exponent_forms_agree (Ds : ℝ) (hDs : 0 < Ds) (hne : 3 / 2 - 2 / Ds ≠ 0) (hne1 : 3 * Ds - 4 ≠ 0) :
    1 / (3 / 2 - 2 / Ds) = 2 * Ds / (3 * Ds - 4) := by
  grind

/-- The derivative of the growth exponent 2Ds/(3Ds − 4) with respect to the fractal dimension Ds is −8/(3Ds − 4)², for positive Ds with 3Ds − 4 ≠ 0. -/
theorem growth_exponent_deriv_wrt_fractal_dimension (Ds : ℝ) (hDs : 0 < Ds) (hne : 3 * Ds - 4 ≠ 0) (hne1 : (3 * Ds - 4) ^ 2 ≠ 0) :
    deriv (fun Ds ↦ 2 * Ds / (3 * Ds - 4)) Ds = (-8) / (3 * Ds - 4) ^ 2 := by
  have hder : HasDerivAt (fun Ds ↦ 2 * Ds / (3 * Ds - 4)) _ Ds :=
    ((hasDerivAt_id' _).const_mul 2).fun_div (((hasDerivAt_id' _).const_mul 3).sub_const 4) hne
  rw [hder.deriv]
  ring

end GrowthExponentOfFractalAggregatesIn
